import Mathlib

/-!
# Coverage of a surface by dimers: isotherms with and without site correlation

An ideal gas of dimers is in equilibrium with a semiconductor surface whose adsorption sites form long parallel rows. Each adsorbed dimer covers two successive sites of one row. A site holds at most one segment, all pairs of successive sites bind equally well, and adsorbed dimers do not interact otherwise. The symbol z is the dimensionless activity K·P, where P is the gas pressure and K is the adsorption constant for one given pair of successive sites. The coverage is the fraction of sites that are occupied. It is called d2 in the isotherm of this model, and e2 in the approximate isotherm that treats the two sites of a pair as independently empty.
-/

open Real

namespace CoverageOfASurfaceByDimers

/-- For positive activity z, the coverage d2 = 1 − 1/√(1 + 4z) satisfies the dimer isotherm of the model, z = (d2/2)(1 − d2/2)/(1 − d2)². -/
theorem dimer_coverage_satisfies_model_isotherm (z d2 : ℝ) (hz : 0 < z) (hne : (1 - d2) ^ 2 ≠ 0) (ed2 : d2 = 1 - 1 / √(1 + 4 * z)) :
    d2 / 2 * (1 - d2 / 2) / (1 - d2) ^ 2 = z := by
  subst ed2
  grind

/-- For positive activity z, the coverage e2 = 1 − (√(1 + 8z) − 1)/(4z) satisfies the dimer isotherm without site correlation, z = e2/(2(1 − e2)²). -/
theorem dimer_coverage_satisfies_uncorrelated_isotherm (z e2 : ℝ) (hz : 0 < z) (hne : 2 * (1 - e2) ^ 2 ≠ 0)
    (ee2 : e2 = 1 - (√(1 + 8 * z) - 1) / (4 * z)) :
    e2 / (2 * (1 - e2) ^ 2) = z := by
  subst ee2
  grind

end CoverageOfASurfaceByDimers
